import Mathlib

/-!
# Cavity optomechanics: zero-point amplitude and Fabry–Perot frequency pull

An optical mode's angular frequency ω_c depends on a mechanical displacement x, which the mode follows adiabatically. The mechanical mode is an undamped harmonic oscillator with effective mass ms and angular frequency Os; hs is the reduced Planck constant ħ. Writing x = x_zpf·(b + b†) and p = i·hs·(b† − b)/(2·x_zpf) with ladder operators b, b†, the coefficient of b² + b†² in the mechanical Hamiltonian is ms·Os²·x_zpf²/2 − hs²/(8·ms·x_zpf²).

The Fabry–Perot cavity consists of two perfect plane mirrors in vacuum, with light at normal incidence. Ls is the undisplaced mirror separation, y the displacement x lengthening the cavity, cs the speed of light and qs the longitudinal mode number (any positive real in the theorem). The resonance is ω_c(y) = qs·π·cs/(Ls + y), with ω₀ = ω_c(0). The frequency pull is G = −dω_c/dy at y = 0.
-/

open Real

namespace CavityOptomechanicsZeroPointAmplitudeAnd

/-- For x_zpf = √(hs/(2·ms·Os)), the coefficient ms·Os²·x_zpf²/2 − hs²/(8·ms·x_zpf²) of b² + b†² vanishes, stated as this coefficient plus 1 being equal to 1. -/
theorem squared_ladder_coefficient_vanishes_at_zero_point_amplitude (ms Os hs : ℝ) (hms : 0 < ms) (hOs : 0 < Os) (hhs : 0 < hs) :
    ms * Os ^ 2 * (√(hs / (2 * ms * Os))) ^ 2 / 2 - hs ^ 2 / (8 * ms * (√(hs / (2 * ms * Os))) ^ 2) + 1 = 1 := by
  grind

/-- Minus the derivative of the resonance frequency qs·π·cs/(Ls + y) with respect to the mirror displacement y, at y = 0, equals the undisplaced frequency ω₀ = qs·π·cs/Ls divided by the cavity length: G = ω₀/Ls. -/
theorem fabry_perot_frequency_pull_eq_frequency_div_length (Ls cs qs : ℝ) (hLs : 0 < Ls) (hcs : 0 < cs) (hqs : 0 < qs) (hne : Ls + 0 ≠ 0) :
    -deriv (fun y ↦ qs * π * cs / (Ls + y)) 0 = qs * π * cs / Ls / Ls := by
  have hder : HasDerivAt (fun y ↦ qs * π * cs / (Ls + y)) _ 0 :=
    (hasDerivAt_const _ (qs * π * cs)).fun_div ((hasDerivAt_id' _).const_add Ls) (by positivity)
  rw [hder.deriv]
  ring

end CavityOptomechanicsZeroPointAmplitudeAnd
